import Mathlib

/-!
# Pressure-ratio limit of a membrane stage that removes N₂ from SF₆

A steady, isothermal membrane stage separates N₂ from SF₆ (ideal gases, both sides well mixed, no sweep gas). x, y, z are the N₂ mole fractions of retained gas, permeate and feed; r is permeate pressure over retained pressure; a is the N₂/SF₆ permeance ratio. Fluxes J₁ (N₂), J₂ (SF₆) equal permeance times partial-pressure difference. The balance function Fq, zero in steady state, is (1−y)J₁−yJ₂ divided by SF₆ permeance and retained pressure; Bq is minus its coefficient of y.

Independent molecules of one species, with retained partial pressure p, enter the permeate chamber (volume V, thermal energy kT) at rate g·p. Each returns at rate keq, fixed by equilibrium, or is pumped away at species-independent rate w; nmean is their mean number. s is w over the SF₆ return rate; rs and ys are the resulting r and y. Lq is the fraction of incoming SF₆ that permeates.
-/

open Real

namespace PressureRatioLimitOfAMembrane

/-- The balance function Fq = a(1 − y)(x − r y) − y[(1 − x) − r(1 − y)] expands to (a − 1) r y² − Bq y + a x, where Bq = 1 + (a − 1)(x + r). -/
theorem flux_balance_as_quadratic (x r y a Bq Fq : ℝ) (hx : 0 < x) (hr : 0 < r) (hy : 0 < y) (ha : 0 < a)
    (eBq : Bq = 1 + (a - 1) * (x + r))
    (eFq : Fq = a * (1 - y) * (x - r * y) - y * (1 - x - r * (1 - y))) :
    Fq = (a - 1) * r * y ^ 2 - Bq * y + a * x := by
  subst eFq eBq
  ring

/-- At y = x, where the permeate has the composition of the retained gas, the balance function equals (a − 1) x (1 − x)(1 − r). -/
theorem flux_balance_at_retained_fraction (x r a : ℝ) (hx : 0 < x) (hr : 0 < r) (ha : 0 < a) :
    a * (1 - x) * (x - r * x) - x * (1 - x - r * (1 - x)) = (a - 1) * x * (1 - x) * (1 - r) := by
  ring

/-- At y = 1, a permeate of pure N₂, the balance function equals −(1 − x). -/
theorem flux_balance_at_pure_nitrogen_permeate (x r a : ℝ) (hx : 0 < x) (hr : 0 < r) (ha : 0 < a) :
    a * (1 - 1) * (x - r * 1) - 1 * (1 - x - r * (1 - 1)) = -(1 - x) := by
  ring

/-- At y = x/r, where the N₂ partial pressure is the same on both sides, the balance function equals −(x/r)(1 − r). -/
theorem flux_balance_at_equal_nitrogen_partial_pressures (x r a : ℝ) (hx : 0 < x) (hr : 0 < r) (ha : 0 < a) :
    a * (1 - x / r) * (x - r * (x / r)) - x / r * (1 - x - r * (1 - x / r)) = (-(x / r)) * (1 - r) := by
  field_simp
  ring

/-- At fixed x, y and r, the derivative of the balance function with respect to the selectivity a is (1 − y)(x − r y). -/
theorem flux_balance_derivative_in_selectivity (x r y a : ℝ) (hx : 0 < x) (hr : 0 < r) (hy : 0 < y) (ha : 0 < a) :
    deriv (fun a ↦ a * (1 - y) * (x - r * y) - y * (1 - x - r * (1 - y))) a = (1 - y) * (x - r * y) := by
  have hder : HasDerivAt (fun a ↦ a * (1 - y) * (x - r * y) - y * (1 - x - r * (1 - y))) _ a :=
    (((hasDerivAt_id' _).mul_const (1 - y)).mul_const (x - r * y)).sub_const (y * (1 - x - r * (1 - y)))
  rw [hder.deriv]
  ring

/-- The expression (x + r)² − 4 r x, which is the large-a form of the balance function's discriminant divided by a², equals (x − r)². -/
theorem limiting_discriminant_is_perfect_square (x r : ℝ) (hx : 0 < x) (hr : 0 < r) :
    (x + r) ^ 2 - 4 * r * x = (x - r) ^ 2 := by
  ring

/-- With keq = g·kT/V and nmean = g·p/(keq + w), a species' partial pressure in the permeate chamber, nmean·kT/V, equals its retained partial pressure p times the return probability keq/(keq + w). -/
theorem permeate_partial_pressure_eq_retained_times_return_probability (w g p V kT keq nmean : ℝ) (hw : 0 < w) (hg : 0 < g) (hp : 0 < p) (hV : 0 < V)
    (hkT : 0 < kT) (ekeq : keq = g * kT / V) (enmean : nmean = g * p / (keq + w)) :
    nmean * kT / V = p * keq / (keq + w) := by
  subst enmean ekeq
  ring

/-- With keq = g·kT/V and nmean = g·p/(keq + w), the entries minus the returns per unit time, g·p − keq·nmean, equal g times the partial-pressure difference p − nmean·kT/V. -/
theorem net_crossing_rate_proportional_to_partial_pressure_difference (w g p V kT keq nmean : ℝ) (hw : 0 < w) (hg : 0 < g) (hp : 0 < p) (hV : 0 < V)
    (hkT : 0 < kT) (ekeq : keq = g * kT / V) (enmean : nmean = g * p / (keq + w)) :
    g * p - keq * nmean = g * (p - nmean * kT / V) := by
  subst enmean ekeq
  ring

/-- If the pressure ratio is rs = x a/(a + s) + (1 − x)/(1 + s), the return probabilities of N₂ and SF₆ weighted by their retained fractions, then the SF₆ term (1 − x)/(1 + s) equals rs − x + x s/(a + s). -/
theorem pressure_ratio_relation_rearranged (x a s rs : ℝ) (hx : 0 < x) (ha : 0 < a) (hs : 0 < s)
    (ers : rs = x * a / (a + s) + (1 - x) / (1 + s)) :
    (1 - x) / (1 + s) = rs - x + x * s / (a + s) := by
  subst ers
  field_simp
  ring

/-- For rs = x a/(a + s) + (1 − x)/(1 + s) and ys = x [a/(a + s)]/rs, the total flux divided by SF₆ permeance and permeate pressure, [a(x − rs·ys) + (1 − x) − rs(1 − ys)]/rs, equals s. -/
theorem scaled_total_flux_eq_scaled_pump_rate (x a s rs ys : ℝ) (hx : 0 < x) (ha : 0 < a) (hs : 0 < s) (hne : rs ≠ 0)
    (ers : rs = x * a / (a + s) + (1 - x) / (1 + s)) (eys : ys = x * (a / (a + s)) / rs) :
    (a * (x - rs * ys) + (1 - x) - rs * (1 - ys)) / rs = s := by
  subst eys ers
  grind

/-- With θ = (z − x)/(y − x) the fraction of the feed that permeates, one minus the retained share of the incoming SF₆, (1 − θ)(1 − x)/(1 − z), equals the loss Lq = (z − x)(1 − y)/[(y − x)(1 − z)], for y ≠ x and z ≠ 1. -/
theorem sf6_loss_eq_one_minus_recovery (x y z Lq : ℝ) (hx : 0 < x) (hy : 0 < y) (hz : 0 < z) (hne : (y - x) * (1 - z) ≠ 0)
    (hne1 : 1 - z ≠ 0) (hne2 : y - x ≠ 0)
    (eLq : Lq = (z - x) * (1 - y) / ((y - x) * (1 - z))) :
    1 - (1 - (z - x) / (y - x)) * (1 - x) / (1 - z) = Lq := by
  subst eLq
  field_simp
  ring

/-- At fixed x and z, the derivative of the SF₆ loss with respect to the permeate N₂ fraction y is −(z − x)(1 − x)/[(y − x)²(1 − z)], for y ≠ x and z ≠ 1. -/
theorem sf6_loss_derivative_in_permeate_fraction (x y z : ℝ) (hx : 0 < x) (hy : 0 < y) (hz : 0 < z) (hne : (y - x) * (1 - z) ≠ 0)
    (hne1 : (y - x) ^ 2 * (1 - z) ≠ 0) :
    deriv (fun y ↦ (z - x) * (1 - y) / ((y - x) * (1 - z))) y = (-(z - x)) * (1 - x) / ((y - x) ^ 2 * (1 - z)) := by
  have hder : HasDerivAt (fun y ↦ (z - x) * (1 - y) / ((y - x) * (1 - z))) _ y :=
    (((hasDerivAt_id' _).const_sub 1).const_mul (z - x)).fun_div (((hasDerivAt_id' _).sub_const x).mul_const (1 - z)) hne
  rw [hder.deriv]
  field_simp
  ring

end PressureRatioLimitOfAMembrane
